import Mathlib

/-!
# Overdrive and position in a p-channel MOSFET with a laterally graded threshold

A p-channel MOSFET carries a steady current from source to drain, with no carriers lost on the way. Mobility and oxide capacitance per area are uniform, and the hole sheet charge is this capacitance times the local overdrive. The overdrive is the source-to-gate voltage minus the local threshold magnitude and minus the fall of the hole quasi-Fermi potential from the source. The gradient of this fall along the channel is the driving field.

For a channel with uniform threshold, U and D are the overdrives at the source and drain ends. For a channel whose threshold magnitude falls linearly towards the drain, g is the fall per unit length, u is the local overdrive, and j is the current divided by channel width, mobility and oxide capacitance per area.
-/

open Real

namespace OverdriveAndPositionInAP

/-- In a uniform channel, the mean position weighted with the driving field is (2U + D)/(3(U + D)) of the channel length from the source. Subtracting 1/2 to measure it from mid-channel gives (U − D)/(6(U + D)). -/
theorem mean_position_relative_to_mid_channel (U D : ℝ) (hU : 0 < U) (hD : 0 < D) :
    (2 * U + D) / (3 * (U + D)) - 1 / 2 = (U - D) / (6 * (U + D)) := by
  field_simp
  ring

/-- For the linearly graded channel, the derivative of u/g + (j/g²) ln(gu − j) with respect to the overdrive u is u/(gu − j), the change of position per change of overdrive. Here gu differs from j. -/
theorem deriv_position_antiderivative_wrt_overdrive (u g j : ℝ) (hu : 0 < u) (hg : 0 < g) (hj : 0 < j) (hne : g * u - j ≠ 0) :
    deriv (fun u ↦ u / g + j / g ^ 2 * log (g * u - j)) u = u / (g * u - j) := by
  have hder : HasDerivAt (fun u ↦ u / g + j / g ^ 2 * log (g * u - j)) _ u :=
    ((hasDerivAt_id' _).div_const g).fun_add (((((hasDerivAt_id' _).const_mul g).sub_const j).log hne).const_mul (j / g ^ 2))
  rw [hder.deriv]
  field_simp
  ring

end OverdriveAndPositionInAP
